import Mathlib

/-!
# Valence slope in the scaling of adsorption energies of A and AHₓ on transition metals

An atom A (such as N) and its hydride AHₓ adsorb at a fixed type of metal step site. Each adsorption energy is a metal-independent term plus a second-order coupling to the metal d states, for independent electrons and orthogonal orbitals. The summed squared coupling is assumed proportional to the unsaturated valence xm − x, where xm hydrogen atoms saturate A and x are bound. The coupling adsorbate orbitals are doubly occupied, at a common depth bb below the Fermi level.

With metal-independent terms e0 for A and ex for AHₓ, and d-state stabilization d per unsaturated valence, E(A) = e0 − xm·d and E(AHₓ) = ex − (xm − x)·d.

For a uniform d band of width wid, empty fraction et and summed squared coupling s per unsaturated valence, d = (2s/wid)·ln(1 + et·wid/bb).
-/

open Real

namespace ValenceSlopeInTheScalingOf

/-- For positive e0, ex, xm, x and d, the hydride's adsorption energy ex − (xm − x)·d equals g times the atom's adsorption energy e0 − xm·d, plus the offset ex − g·e0, where g = (xm − x)/xm. Neither the slope g nor the offset contains the metal-dependent quantity d. -/
theorem hydride_adsorption_energy_linear_in_atom_adsorption_energy (e0 ex xm x d : ℝ) (he0 : 0 < e0) (hex : 0 < ex) (hxm : 0 < xm) (hx : 0 < x) (hd : 0 < d) :
    ex - (xm - x) * d = (xm - x) / xm * (e0 - xm * d) + ex - (xm - x) / xm * e0 := by
  field_simp
  ring

/-- For a uniform d band with positive wid, s, bb and et, the derivative of the stabilization per unsaturated valence, (2s/wid)·ln(1 + et·wid/bb), with respect to the empty fraction et at fixed wid, s and bb is 2s/(bb + et·wid). -/
theorem uniform_band_stabilization_deriv_wrt_empty_fraction (wid s bb et : ℝ) (hwid : 0 < wid) (hs : 0 < s) (hbb : 0 < bb) (het : 0 < et) :
    deriv (fun et ↦ 2 * s / wid * log (1 + et * wid / bb)) et = 2 * s / (bb + et * wid) := by
  have hder : HasDerivAt (fun et ↦ 2 * s / wid * log (1 + et * wid / bb)) _ et :=
    (((((hasDerivAt_id' _).mul_const wid).div_const bb).const_add 1).log (by positivity)).const_mul (2 * s / wid)
  rw [hder.deriv]
  field_simp

end ValenceSlopeInTheScalingOf
